import Mathlib

/-!
# Electron density and line charge in an undoped cylindrical semiconductor

A long, undoped semiconductor cylinder is surrounded by a concentric gate. Its electrons obey Boltzmann statistics with a constant Fermi energy, holes are neglected, and the density on the axis is finite. lam is the magnitude of the electron charge per length inside radius a, q the elementary charge, ep the permittivity (relative value times vacuum value) and vt the thermal voltage kT/q. Qs and Qc both denote the characteristic line charge 8π·ep·vt. By Gauss's law, lam grows with the logarithm of the radius at the rate 2·lam·(1 + lam/Qs), and the electron density at radius a is lam·(1 + lam/Qc)/(π·q·a²). x is the total electron charge per length divided by the characteristic line charge. At fixed temperature, permittivity and cylinder radius R, the density is x/(1 + x) on the axis and x·(1 + x) at the surface, in units of 8·ep·vt/(q·R²).
-/

open Real

namespace ElectronDensityAndLineChargeIn

/-- The rate at which the enclosed charge grows with the logarithm of the radius has the derivative 2 + 4·lam/Qs with respect to the enclosed charge. -/
theorem deriv_charge_growth_rate_wrt_enclosed_charge (lam Qs : ℝ) (hlam : 0 < lam) (hQs : 0 < Qs) :
    deriv (fun lam ↦ 2 * lam * (1 + lam / Qs)) lam = 2 + 4 * lam / Qs := by
  have hder : HasDerivAt (fun lam ↦ 2 * lam * (1 + lam / Qs)) _ lam :=
    ((hasDerivAt_id' _).const_mul 2).fun_mul (((hasDerivAt_id' _).div_const Qs).const_add 1)
  rw [hder.deriv]
  ring

/-- The electron density at radius a is the mean density inside that radius plus the surface density of a planar inversion layer with the charge per area lam/(2π·a). -/
theorem density_eq_mean_density_add_planar_layer_density (q ep vt lam a Qc : ℝ) (hq : 0 < q) (hep : 0 < ep) (hvt : 0 < vt) (hlam : 0 < lam)
    (ha : 0 < a) (eQc : Qc = 8 * π * ep * vt) :
    lam * (1 + lam / Qc) / (π * q * a ^ 2) = lam / (π * q * a ^ 2) + (lam / (2 * π * a)) ^ 2 / (2 * ep * q * vt) := by
  subst eQc
  ring

/-- The derivative of the scaled axis density with respect to the scaled line charge x is 1/(1 + x)². -/
theorem deriv_axis_density_wrt_line_charge (x : ℝ) (hx : 0 < x) :
    deriv (fun x ↦ x / (1 + x)) x = 1 / (1 + x) ^ 2 := by
  have hder : HasDerivAt (fun x ↦ x / (1 + x)) _ x :=
    (hasDerivAt_id' _).fun_div ((hasDerivAt_id' _).const_add 1) (by positivity)
  rw [hder.deriv]
  ring

/-- The derivative of the scaled surface density with respect to the scaled line charge x is 1 + 2x. -/
theorem deriv_surface_density_wrt_line_charge (x : ℝ) (hx : 0 < x) :
    deriv (fun x ↦ x * (1 + x)) x = 1 + 2 * x := by
  have hder : HasDerivAt (fun x ↦ x * (1 + x)) _ x :=
    (hasDerivAt_id' _).fun_mul ((hasDerivAt_id' _).const_add 1)
  rw [hder.deriv]
  ring

/-- The derivative of the logarithm of the scaled surface density with respect to the logarithm of the line charge is (1 + 2x)/(1 + x). -/
theorem log_deriv_surface_density_wrt_log_line_charge (x : ℝ) (hx : 0 < x) :
    x * deriv (fun x ↦ log (x * (1 + x))) x = (1 + 2 * x) / (1 + x) := by
  have hder : HasDerivAt (fun x ↦ log (x * (1 + x))) _ x :=
    ((hasDerivAt_id' _).fun_mul ((hasDerivAt_id' _).const_add 1)).log (by positivity)
  rw [hder.deriv]
  field_simp
  ring

end ElectronDensityAndLineChargeIn
